import Mathlib

/-!
# GW0 root and relative size of the first vertex correction in the one-point Hedin model

The dimensionless one-point Hedin model is y = 1 + x·y − u·dy/dx, with Green's function y, external source x and fixed screened interaction u > 0. GW0 sets the vertex to 1, replacing dy/dx by y². The root of the resulting quadratic that tends to 1/(1 − x) as u → 0⁺ (for x < 1) is [−(1 − x) + √((1 − x)² + 4u)]/(2u). Both theorems concern x = 0, so "1 − 0" stands for 1 − x. The symbol g is the GW0 value there, given as g = 2/(1 + √(1 + 4u)). The symbol d is the first vertex correction: the coefficient of λ in y = g + λd + … when dy/dx is replaced by y² + λ(dy/dx − y²). Its value d = u²g³/(1 + 4u) is taken as a premise.
-/

open Real

namespace GwRootAndRelativeSizeOf

/-- For u > 0, the plus-sign root of the GW0 quadratic at x = 0, [−1 + √(1 + 4u)]/(2u), equals g = 2/(1 + √(1 + 4u)). -/
theorem gw0_plus_root_at_zero_source (u g : ℝ) (hu : 0 < u) (eg : g = 2 / (1 + √(1 + 4 * u))) :
    ((-(1 - 0)) + √((1 - 0) ^ 2 + 4 * u)) / (2 * u) = g := by
  subst eg
  grind

/-- For u > 0, the first vertex correction d = u²g³/(1 + 4u) divided by the GW0 value g is d/g = (1/4)·[1 − 1/√(1 + 4u)]². -/
theorem relative_size_of_first_vertex_correction (u g d : ℝ) (hu : 0 < u) (eg : g = 2 / (1 + √(1 + 4 * u)))
    (ed : d = u ^ 2 * g ^ 3 / (1 + 4 * u)) :
    d / g = (1 - 1 / √(1 + 4 * u)) ^ 2 / 4 := by
  subst ed eg
  grind

end GwRootAndRelativeSizeOf
